import Mathlib

/-!
# Hückel polynomials of styrene, 4-vinylpyridine and N-phenylmethanimine

In the Hückel model a conjugated skeleton has the characteristic polynomial det(x·1 − A), whose roots x give the orbital energies α + xβ. Here A has bond weights 1 and carbon diagonal weights 0; t is the weight of nitrogen, whose Coulomb integral is α + tβ.

The following are taken as given. L5 and PC are the polynomials of a five-carbon path and the six-carbon ring, evaluated at x. Attaching a two-carbon chain to the ring gives styrene, with polynomial (x² − 1)·PC − x·L5; Rx is its factor beside x² − 1. Deleting either the para carbon or the inner vinyl carbon leaves the same polynomial, (x² − 1)·Tx. Placing nitrogen at either position, which gives 4-vinylpyridine or N-phenylmethanimine respectively, subtracts t times this polynomial from that of styrene. The theorems verify the algebra for real x and t.
-/

open Real

namespace HCkelPolynomialsOfStyreneVinylpyridine

/-- With the five-carbon path polynomial L5 = x(x² − 1)(x² − 3) and the ring polynomial PC = (x² − 1)²(x² − 4), the styrene expression (x² − 1)·PC − x·L5 equals (x² − 1)·Rx, where Rx = (x² − 2)(x⁴ − 5x² + 2). -/
theorem styrene_polynomial_factorization (x L5 PC Rx : ℝ) (eL5 : L5 = x * (x ^ 2 - 1) * (x ^ 2 - 3))
    (ePC : PC = (x ^ 2 - 1) ^ 2 * (x ^ 2 - 4))
    (eRx : Rx = (x ^ 2 - 2) * (x ^ 4 - 5 * x ^ 2 + 2)) :
    (x ^ 2 - 1) * PC - x * L5 = (x ^ 2 - 1) * Rx := by
  subst eRx ePC eL5
  ring

/-- With Rx = (x² − 2)(x⁴ − 5x² + 2) and Tx = x(x² − 1)(x² − 4), the factor Rx − t·Tx of the polynomial of the two nitrogen compounds expands to x⁶ − tx⁵ − 7x⁴ + 5tx³ + 12x² − 4tx − 4. -/
theorem aza_styrene_sextic_factor_expansion (x t Rx Tx : ℝ) (eRx : Rx = (x ^ 2 - 2) * (x ^ 4 - 5 * x ^ 2 + 2))
    (eTx : Tx = x * (x ^ 2 - 1) * (x ^ 2 - 4)) :
    Rx - t * Tx = x ^ 6 - t * x ^ 5 - 7 * x ^ 4 + 5 * t * x ^ 3 + 12 * x ^ 2 - 4 * t * x - 4 := by
  subst eTx eRx
  ring

end HCkelPolynomialsOfStyreneVinylpyridine
